import Mathlib

/-!
# Stresses in a core–shell wire with surface stress

A long free wire has a cubic-crystal core (radius a, cube axis along z) bonded to an isotropic shell (outer radius b), with constant surface stresses f₁ at the interface and f₂ outside. Elasticity is linear. The core has compliances s1 = S₁₁, s2 = S₁₂ and uniform stresses ps (transverse), qs (axial). The shell has Young's modulus Es, Poisson's ratio ns, isotropic stress-free strain es relative to the core, and, at radius r, the Lamé stresses σ_rr = ms − Ds/r², σ_θθ = ms + Ds/r², σ_zz = ws, with constants ms, Ds, ws. Further, rs = (b² − a²)/a², gs = (f₁a + f₂b)/a² and hs = f₁/a. Force balance, taken as a premise, gives ms = −(ps + gs)/rs, ws = −(qs + 2gs)/rs and shell-side σ_rr(a) = ps + hs. Each theorem assumes its variables positive.
-/

open Real

namespace StressesInACoreShellWire

/-- The Lamé stresses in the shell satisfy the radial equilibrium equation dσ_rr/dr = (σ_θθ − σ_rr)/r. -/
theorem lame_field_satisfies_radial_equilibrium (r ms Ds : ℝ) (hr : 0 < r) (hms : 0 < ms) (hDs : 0 < Ds) :
    deriv (fun r ↦ ms - Ds / r ^ 2) r = (ms + Ds / r ^ 2 - (ms - Ds / r ^ 2)) / r := by
  have hder : HasDerivAt (fun r ↦ ms - Ds / r ^ 2) _ r :=
    ((hasDerivAt_const _ Ds).fun_div ((hasDerivAt_id' _).fun_pow 2) (by positivity)).const_sub ms
  rw [hder.deriv]
  field_simp
  ring

/-- The hoop and radial strains that Hooke's law gives for the Lamé stresses, including the stress-free strain es, satisfy the compatibility condition d(r ε_θθ)/dr = ε_rr. -/
theorem lame_field_satisfies_strain_compatibility (r ms Ds ws Es ns es : ℝ) (hr : 0 < r) (hms : 0 < ms) (hDs : 0 < Ds) (hws : 0 < ws)
    (hEs : 0 < Es) (hns : 0 < ns) (hes : 0 < es) :
    deriv (fun r ↦ r * (es + (ms + Ds / r ^ 2 - ns * (ms - Ds / r ^ 2 + ws)) / Es)) r = es + (ms - Ds / r ^ 2 - ns * (ms + Ds / r ^ 2 + ws)) / Es := by
  have hder : HasDerivAt (fun r ↦ r * (es + (ms + Ds / r ^ 2 - ns * (ms - Ds / r ^ 2 + ws)) / Es)) _ r :=
    (hasDerivAt_id' _).fun_mul ((((((hasDerivAt_const _ Ds).fun_div ((hasDerivAt_id' _).fun_pow 2) (by positivity)).const_add ms).fun_sub (((((hasDerivAt_const _ Ds).fun_div ((hasDerivAt_id' _).fun_pow 2) (by positivity)).const_sub ms).add_const ws).const_mul ns)).div_const Es).const_add es)
  rw [hder.deriv]
  field_simp
  ring

/-- With the force-balance relations inserted, Es times the difference between the core's transverse strain and the shell's hoop strain at the interface equals α·ps + β·qs − (X − Y). Here α = Es(s1 + s2) + 1 + ns + 2/rs, β = Es·s2 − ns/rs, X = Es·es − 2(1 − ns)gs/rs and Y = (1 + ns)hs. -/
theorem hoop_strain_mismatch_in_terms_of_core_stresses (ps qs Es ns rs gs hs es s1 s2 : ℝ) (hps : 0 < ps) (hqs : 0 < qs) (hEs : 0 < Es)
    (hns : 0 < ns) (hrs : 0 < rs) (hgs : 0 < gs) (hhs : 0 < hs) (hes : 0 < es) (hs1 : 0 < s1)
    (hs2 : 0 < s2) :
    Es * ((s1 + s2) * ps + s2 * qs) - (Es * es + 2 * ((-(ps + gs)) / rs) - (1 + ns) * (ps + hs) - ns * ((-(qs + 2 * gs)) / rs)) = (Es * (s1 + s2) + 1 + ns + 2 / rs) * ps + (Es * s2 - ns / rs) * qs - (Es * es - 2 * (1 - ns) * gs / rs - (1 + ns) * hs) := by
  ring

/-- With the force-balance relations inserted, Es times the difference between the axial strains of core and shell equals 2β·ps + γ·qs − X. Here β = Es·s2 − ns/rs, γ = Es·s1 + 1/rs and X = Es·es − 2(1 − ns)gs/rs. -/
theorem axial_strain_mismatch_in_terms_of_core_stresses (ps qs Es ns rs gs es s1 s2 : ℝ) (hps : 0 < ps) (hqs : 0 < qs) (hEs : 0 < Es)
    (hns : 0 < ns) (hrs : 0 < rs) (hgs : 0 < gs) (hes : 0 < es) (hs1 : 0 < s1) (hs2 : 0 < s2) :
    Es * (2 * s2 * ps + s1 * qs) - (Es * es - (qs + 2 * gs) / rs + 2 * ns * (ps + gs) / rs) = 2 * (Es * s2 - ns / rs) * ps + (Es * s1 + 1 / rs) * qs - (Es * es - 2 * (1 - ns) * gs / rs) := by
  ring

end StressesInACoreShellWire
